import Mathlib

/-!
# Pressure and gap dependence of wall uptake and prereaction in a deposition channel

A dilute metal precursor moves in steady plug flow between an absorbing substrate and an inert wall. It diffuses to the substrate or is lost by bimolecular prereaction with ammonia. The gas is ideal, with uniform temperature and pressure.

Hs is the gap between the walls, Ws the channel width, Ls its length, ps the pressure, RT the gas constant times the temperature, and Nd the total molar flow. Lam is the pressure-independent product of diffusion coefficient D and pressure, so D = Lam/ps. k2 is the bimolecular rate constant and chi the uniform ammonia mole fraction. All are positive.

The gas speed is u = Nd·RT/(ps·Ws·Hs) and the residence time is Ls/u. The slowest diffusion mode has the wall rate constant k_w = π²D/(4·Hs²), and prereaction has the first-order rate constant k_g = k2·chi·ps/RT. The theorems substitute these expressions into three dimensionless groups.
-/

open Real

namespace PressureAndGapDependenceOfWall

/-- The wall rate constant k_w times the residence time equals π²·Lam·Ws·Ls/(4·RT·Nd·Hs). With the other quantities in this expression fixed, it is independent of the pressure and inversely proportional to the gap. -/
theorem wall_rate_times_residence_time_eq (Hs ps Lam Ws Ls RT Nd : ℝ) (hHs : 0 < Hs) (hps : 0 < ps) (hLam : 0 < Lam) (hWs : 0 < Ws)
    (hLs : 0 < Ls) (hRT : 0 < RT) (hNd : 0 < Nd) :
    π ^ 2 * (Lam / ps) / (4 * Hs ^ 2) * Ls / (Nd * RT / (ps * Ws * Hs)) = π ^ 2 * Lam * Ws * Ls / (4 * RT * Nd * Hs) := by
  field_simp

/-- The prereaction rate constant k_g times the residence time equals k2·chi·ps²·Ws·Hs·Ls/(RT²·Nd). With the other quantities in this expression fixed, it is proportional to the square of the pressure and to the gap. -/
theorem prereaction_rate_times_residence_time_eq (Hs ps Ws Ls RT Nd k2 chi : ℝ) (hHs : 0 < Hs) (hps : 0 < ps) (hWs : 0 < Ws)
    (hLs : 0 < Ls) (hRT : 0 < RT) (hNd : 0 < Nd) (hk2 : 0 < k2) (hchi : 0 < chi) :
    k2 * chi * ps / RT * Ls / (Nd * RT / (ps * Ws * Hs)) = k2 * chi * ps ^ 2 * Ws * Hs * Ls / (RT ^ 2 * Nd) := by
  field_simp

/-- The Damköhler number Hs²·k_g/D, the ratio of the diffusion time across the gap to the prereaction time, equals k2·chi·ps²·Hs²/(RT·Lam). -/
theorem damkohler_number_eq (Hs ps Lam RT k2 chi : ℝ) (hHs : 0 < Hs) (hps : 0 < ps) (hLam : 0 < Lam) (hRT : 0 < RT)
    (hk2 : 0 < k2) (hchi : 0 < chi) :
    Hs ^ 2 * (k2 * chi * ps / RT) / (Lam / ps) = k2 * chi * ps ^ 2 * Hs ^ 2 / (RT * Lam) := by
  field_simp

end PressureAndGapDependenceOfWall
